import Mathlib

/-!
# Resolved shear at the rim of a (111) silicon wafer

A circular (111) silicon wafer carries a hoop stress at its rim, the only nonzero stress component there. The azimuth phi of a rim point is measured in the wafer plane from [11̄0] towards [112̄]. t1, t2 and t3 are the components of the unit tangent to the rim along the cubic axes [100], [010] and [001].

m0, m1 and m2 are the signed ratios of resolved shear stress to hoop stress for three slip systems: (111̄)[11̄0] for m0, (1̄11)[011̄] for m1 and (11̄1)[1̄01] for m2. Each is the product of the tangent's projections on the unit plane normal and on the unit slip direction.
-/

open Real

namespace ResolvedShearAtTheRimOf

/-- The components of the rim tangent along the cubic axes sum to zero at every azimuth, so the tangent is perpendicular to [111]. -/
theorem rim_tangent_perpendicular_to_111 (phi t1 t2 t3 : ℝ) (et1 : t1 = (-sin phi) / √2 + cos phi / √6)
    (et2 : t2 = sin phi / √2 + cos phi / √6) (et3 : t3 = (-2) * cos phi / √6) :
    t1 + t2 + t3 = 0 := by
  subst et3 et2 et1
  ring

/-- At every azimuth, the signed ratios of resolved shear stress to hoop stress for the three slip systems sum to zero. -/
theorem sum_of_three_resolved_shear_factors_eq_zero (phi t1 t2 t3 m0 m1 m2 : ℝ) (et1 : t1 = (-sin phi) / √2 + cos phi / √6)
    (et2 : t2 = sin phi / √2 + cos phi / √6) (et3 : t3 = (-2) * cos phi / √6)
    (em0 : m0 = (t1 + t2 - t3) * (t1 - t2) / √6)
    (em1 : m1 = ((-t1) + t2 + t3) * (t2 - t3) / √6)
    (em2 : m2 = (t1 - t2 + t3) * (t3 - t1) / √6) :
    m0 + m1 + m2 = 0 := by
  subst em2 em1 em0 et3 et2 et1
  ring

end ResolvedShearAtTheRimOf
